import Mathlib

/-!
# Exponents in the Gaussian average of a spin-transfer write error rate

A current pulse writes a spin-transfer memory cell. The overdrive q is the write current divided by the threshold current. It varies between cells or between writes with a Gaussian distribution of mean u and standard deviation v. The reduced pulse length w is the pulse duration divided by the time in which a small polar angle of the free-layer magnetization decays by a factor e at zero current. Above threshold, q > 1, the write error rate at fixed overdrive is taken as exp(−2(q − 1)w). Averaging it over the distribution involves the product of this exponential and the Gaussian factor exp(−(q − u)²/(2v²)). The theorems concern the exponents that occur in this average.
-/

open Real

namespace ExponentsInTheGaussianAverageOf

/-- The exponent of the Gaussian factor plus that of the error rate equals the exponent of a Gaussian in q with the same width v and its center at u − 2v²w, plus the term −2(u − 1)w + 2v²w², which does not depend on q. -/
theorem weighted_error_exponent_complete_square (q u v w : ℝ) (hq : 0 < q) (hu : 0 < u) (hv : 0 < v) (hw : 0 < w) :
    (-(q - u) ^ 2) / (2 * v ^ 2) - 2 * (q - 1) * w = (-(q - u + 2 * v ^ 2 * w) ^ 2) / (2 * v ^ 2) - 2 * (u - 1) * w + 2 * v ^ 2 * w ^ 2 := by
  field_simp
  ring

/-- The exponent −2(u − 1)w + 2v²w² equals y²/2 − (u − 1)²/(2v²). Here y = 2vw − (u − 1)/v is the threshold overdrive 1 minus the shifted center u − 2v²w, in units of the standard deviation v. -/
theorem averaged_exponent_eq_threshold_distance_form (u v w : ℝ) (hu : 0 < u) (hv : 0 < v) (hw : 0 < w) :
    (-2) * (u - 1) * w + 2 * v ^ 2 * w ^ 2 = (2 * v * w - (u - 1) / v) ^ 2 / 2 - (u - 1) ^ 2 / (2 * v ^ 2) := by
  field_simp
  ring

end ExponentsInTheGaussianAverageOf
